import Mathlib

/-!
# Power limits of an off-state shunt FET stack in terms of the standing-wave ratio

A stack of field-effect transistors in the off state connects a lossless transmission line to ground. Conduction and gate breakdown limit its peak voltage, which sets a power limit P_match on a matched line. An antenna with reflection magnitude ρ raises the peak voltage to 1 + ρ times the forward-wave amplitude at the worst-case phase. The forward power limit is then P_match/(1 + ρ)², and the limit on the power delivered to the antenna is P_match·(1 − ρ²)/(1 + ρ)². These relations are taken as given; the theorems rewrite the two factors multiplying P_match algebraically.

The symbol s is the voltage standing-wave ratio, s = (1 + ρ)/(1 − ρ), so (s − 1)/(s + 1) is ρ. Physically s ≥ 1. The hypotheses are s > 0 (hs) and (1 + ρ)² ≠ 0 (hne).
-/

open Real

namespace PowerLimitsOfAnOffState

/-- With reflection magnitude ρ = (s − 1)/(s + 1), the forward power factor 1/(1 + ρ)² equals ((s + 1)/(2s))², where s is the voltage standing-wave ratio. -/
theorem forward_power_factor_in_terms_of_vswr (s : ℝ) (hs : 0 < s) (hne : (1 + (s - 1) / (s + 1)) ^ 2 ≠ 0) :
    1 / (1 + (s - 1) / (s + 1)) ^ 2 = ((s + 1) / (2 * s)) ^ 2 := by
  grind

/-- With reflection magnitude ρ = (s − 1)/(s + 1), the delivered power factor (1 − ρ²)/(1 + ρ)² equals 1/s, the reciprocal of the voltage standing-wave ratio. -/
theorem delivered_power_factor_eq_inverse_vswr (s : ℝ) (hs : 0 < s) (hne : (1 + (s - 1) / (s + 1)) ^ 2 ≠ 0) :
    (1 - ((s - 1) / (s + 1)) ^ 2) / (1 + (s - 1) / (s + 1)) ^ 2 = 1 / s := by
  grind

end PowerLimitsOfAnOffState
